import Mathlib

/-!
# Gutzwiller double occupancy with magnetisation and doping

The Gutzwiller state weights each doubly occupied site by a factor g (0 < g ≤ 1). The spin fillings n↑, n↓ define the doping δ = 1−n↑−n↓ and magnetisation m = n↑−n↓; s = √(1−m²). Weighting all configurations of the uncorrelated state equally and keeping the norm's largest term gives the mass-action law g² = d(δ+d)/((n↑−d)(n↓−d)) for the double occupancy per site d. The following solutions are taken as given.

At half filling (δ = 0), d equals dex = g(1−m²)/(2(g+√(1−m²+g²m²))), and frac is the fraction of minority electrons sharing a site. The ratio of d to its uncorrelated value s²/4 depends only on x = g/(s√(1−g²)), with a crossover at x = 1/2.

With doping, r = δ/g and y = d/g. To leading order as g → 0 at fixed r and m, y = (√(r²+s²)−r)/2.
-/

open Real

namespace GutzwillerDoubleOccupancyWithMagnetisationAnd

/-- At g = 1, the half-filling double occupancy equals the uncorrelated value (1−m²)/4. -/
theorem double_occupancy_uncorrelated (m : ℝ) (hm : 0 < m) (hne : 2 * (1 + √(1 - m ^ 2 + 1 ^ 2 * m ^ 2)) ≠ 0) :
    1 * (1 - m ^ 2) / (2 * (1 + √(1 - m ^ 2 + 1 ^ 2 * m ^ 2))) = (1 - m ^ 2) / 4 := by
  norm_num

/-- At m = 0, the half-filling double occupancy equals g/(2(1+g)). -/
theorem double_occupancy_unpolarised (g : ℝ) (hg : 0 < g) (hne : 2 * (g + √(1 - 0 ^ 2 + g ^ 2 * 0 ^ 2)) ≠ 0) :
    g * (1 - 0 ^ 2) / (2 * (g + √(1 - 0 ^ 2 + g ^ 2 * 0 ^ 2))) = g / (2 * (1 + g)) := by
  simp
  ring

/-- At half filling, the expression frac = g(1+m)/(g+√(1−m²+g²m²)) equals the double occupancy dex divided by the minority filling (1−m)/2. -/
theorem minority_fraction_eq_double_occupancy_div_minority_filling (g m dex frac : ℝ) (hg : 0 < g) (hm : 0 < m)
    (hne : 2 * (g + √(1 - m ^ 2 + g ^ 2 * m ^ 2)) ≠ 0)
    (hne1 : g + √(1 - m ^ 2 + g ^ 2 * m ^ 2) ≠ 0) (hne2 : (1 - m) / 2 ≠ 0)
    (edex : dex = g * (1 - m ^ 2) / (2 * (g + √(1 - m ^ 2 + g ^ 2 * m ^ 2))))
    (efrac : frac = g * (1 + m) / (g + √(1 - m ^ 2 + g ^ 2 * m ^ 2))) :
    frac = dex / ((1 - m) / 2) := by
  subst efrac edex
  grind

/-- For 0 < m < 1, the half-filling expression for the fraction of minority electrons sharing a site is zero at g = 0. -/
theorem minority_fraction_vanishes_at_g_zero (m : ℝ) (hm : 0 < m) (hne : 0 + √(1 - m ^ 2 + 0 ^ 2 * m ^ 2) ≠ 0) :
    0 * (1 + m) / (0 + √(1 - m ^ 2 + 0 ^ 2 * m ^ 2)) = 0 := by
  ring

/-- At s = 2g/√(1−g²), the scaling variable x = g/(s√(1−g²)) takes its crossover value 1/2. -/
theorem scaling_variable_eq_half_at_crossover (g : ℝ) (hg : 0 < g) (hne : 2 * g / √(1 - g ^ 2) * √(1 - g ^ 2) ≠ 0)
    (hne1 : √(1 - g ^ 2) ≠ 0) :
    g / (2 * g / √(1 - g ^ 2) * √(1 - g ^ 2)) = 1 / 2 := by
  field_simp

/-- With δ = gr and d = gy, the denominator (n↑−d)(n↓−d) of the mass-action law equals (1−m²)/4 at g = 0. -/
theorem mass_action_denominator_at_g_zero (m r y : ℝ) (hm : 0 < m) (hr : 0 < r) (hy : 0 < y) :
    ((1 - 0 * r + m) / 2 - 0 * y) * ((1 - 0 * r - m) / 2 - 0 * y) = (1 - m ^ 2) / 4 := by
  ring

/-- For s > 0, the leading-order scaled double occupancy y = (√(r²+s²)−r)/2 has derivative −1/2 with respect to the scaled doping r at r = 0. -/
theorem scaled_double_occupancy_slope_at_zero_doping (s : ℝ) (hs : 0 < s) :
    deriv (fun r ↦ (√(r ^ 2 + s ^ 2) - r) / 2) 0 = (-1) / 2 := by
  have hder : HasDerivAt (fun r ↦ (√(r ^ 2 + s ^ 2) - r) / 2) _ 0 :=
    (((((hasDerivAt_id' _).fun_pow 2).add_const (s ^ 2)).sqrt (by positivity)).fun_sub (hasDerivAt_id' _)).div_const 2
  rw [hder.deriv]
  ring

/-- At δ = gs/2, the leading term g²s²/(4δ) of the double occupancy for δ ≫ gs equals the leading term gs/2 for δ ≪ gs. -/
theorem leading_terms_meet_at_doping_crossover (g s : ℝ) (hg : 0 < g) (hs : 0 < s) :
    g ^ 2 * s ^ 2 / (4 * (g * s / 2)) = g * s / 2 := by
  field_simp
  ring

end GutzwillerDoubleOccupancyWithMagnetisationAnd
